import Mathlib

/-!
# Line shape of damped amplitudon and phason modes in an incommensurate crystal

In an incommensurate molecular crystal, small oscillations of the frozen twist wave form an amplitude branch (amplitudon) and a phase branch (phason). Each mode is taken to be a damped harmonic oscillator, ü + gd·u̇ + w0²·u = 0, where u is its normal coordinate, w0 its undamped angular frequency and gd the damping constant (frictional force −mass·gd·u̇). At energy transfer ħw, a mode contributes to the neutron scattering function near a satellite reflection, apart from a thermal factor, in proportion to the line shape

R(w) = gd / (π[(w² − w0²)² + gd²·w²]).

An overdamped mode (w0 < gd/2), such as the phason at small wave number, decays with two distinct rates Ga and Gb, with Ga + Gb = gd and Ga·Gb = w0². The second theorem writes R in terms of these rates. The variables w, w0, gd, Ga and Gb are real and positive.
-/

open Real

namespace LineShapeOfDampedAmplitudonAnd

/-- Completing the square in w², the denominator (w² − w0²)² + gd²·w² of the line shape equals [w² − (w0² − gd²/2)]² + gd²·(w0² − gd²/4). -/
theorem line_shape_denominator_complete_square (gd w w0 : ℝ) (hgd : 0 < gd) (hw : 0 < w) (hw0 : 0 < w0) :
    (w ^ 2 - w0 ^ 2) ^ 2 + gd ^ 2 * w ^ 2 = (w ^ 2 - (w0 ^ 2 - gd ^ 2 / 2)) ^ 2 + gd ^ 2 * (w0 ^ 2 - gd ^ 2 / 4) := by
  ring

/-- For distinct decay rates Ga and Gb, the line shape of an overdamped mode is a weighted difference of two Lorentzians: R(w) = [Gb·L(Ga) − Ga·L(Gb)] / [Ga·Gb·(Gb − Ga)], where L(Γ) = Γ / (π(w² + Γ²)). -/
theorem overdamped_line_shape_eq_difference_of_lorentzians (w Ga Gb : ℝ) (hw : 0 < w) (hGa : 0 < Ga) (hGb : 0 < Gb)
    (hne : π * ((w ^ 2 - Ga * Gb) ^ 2 + (Ga + Gb) ^ 2 * w ^ 2) ≠ 0)
    (hne1 : Ga * Gb * (Gb - Ga) ≠ 0) :
    (Ga + Gb) / (π * ((w ^ 2 - Ga * Gb) ^ 2 + (Ga + Gb) ^ 2 * w ^ 2)) = (Gb * Ga / (π * (w ^ 2 + Ga ^ 2)) - Ga * Gb / (π * (w ^ 2 + Gb ^ 2))) / (Ga * Gb * (Gb - Ga)) := by
  grind

end LineShapeOfDampedAmplitudonAnd
